import Mathlib

/-!
# A ferroelectric film in series with a dielectric: energy, field and quartic term

A ferroelectric film of thickness tS and background permittivity eS lies between a gate and a neutral, floating electrode, both ideal metals. Below is a grounded dielectric with capacitance Cs per unit area. The gate voltage is Vs. The polarisation P is normal to the film and varies only laterally, with mean Pb.

With gate charge Q per unit area, the field in the film is (Q − Pb)/eS, and the electrostatic energy per unit area is tS·(Q − Pb)²/(2·eS) + Q²/(2·Cs). At fixed voltage Q·Vs is subtracted, and the result is minimal at Q = Cs·(eS·Vs + tS·Pb)/(eS + tS·Cs), the equilibrium charge. These expressions are taken as given.

The film's own free energy density contains a term b·P⁴. P0s is a uniform polarisation, and et is the local deviation from it, of any size: P = P0s + et.
-/

open Real

namespace AFerroelectricFilmInSeriesWith

/-- For positive eS, tS and Cs, the electrostatic energy minus Q·Vs, evaluated at the equilibrium charge Q, equals (tS·Pb² − 2·tS·Cs·Vs·Pb − eS·Cs·Vs²)/(2·(eS + tS·Cs)). -/
theorem electrostatic_potential_energy_at_fixed_voltage (eS tS Cs Vs Pb : ℝ) (heS : 0 < eS) (htS : 0 < tS) (hCs : 0 < Cs) :
    tS * (Cs * (eS * Vs + tS * Pb) / (eS + tS * Cs) - Pb) ^ 2 / (2 * eS) + (Cs * (eS * Vs + tS * Pb) / (eS + tS * Cs)) ^ 2 / (2 * Cs) - Cs * (eS * Vs + tS * Pb) / (eS + tS * Cs) * Vs = (tS * Pb ^ 2 - 2 * tS * Cs * Vs * Pb - eS * Cs * Vs ^ 2) / (2 * (eS + tS * Cs)) := by
  field_simp
  ring

/-- For positive eS, tS and Cs, the field in the film, (Q − Pb)/eS, evaluated at the equilibrium charge Q, equals (Cs·Vs − Pb)/(eS + tS·Cs). -/
theorem film_field_at_fixed_voltage (eS tS Cs Vs Pb : ℝ) (heS : 0 < eS) (htS : 0 < tS) (hCs : 0 < Cs) :
    (Cs * (eS * Vs + tS * Pb) / (eS + tS * Cs) - Pb) / eS = (Cs * Vs - Pb) / (eS + tS * Cs) := by
  field_simp
  ring

/-- When the polarisation goes from P0s to P0s + et, the change of its fourth power, less the term linear in et, equals et² times the sum of squares (et + 2·P0s)² + 2·P0s². -/
theorem quartic_change_beyond_linear_term_as_sum_of_squares (P0s et : ℝ) :
    (P0s + et) ^ 4 - P0s ^ 4 - 4 * P0s ^ 3 * et = et ^ 2 * ((et + 2 * P0s) ^ 2 + 2 * P0s ^ 2) := by
  ring

end AFerroelectricFilmInSeriesWith
